import Mathlib

/-!
# Calibration errors in the second- and third-law evaluation of MoO₃ vapour pressures

For 3 MoO₃(s) ⇌ Mo₃O₉(g) (pure solid, ideal gas), the equilibrium constant K = p/ps is misread as K′ = fs·K. Here p is the trimer pressure, ps the standard pressure, t the temperature, Rs the gas constant. Hs and Ss are the standard reaction enthalpy and entropy at reference temperature t0; Cs is the heat-capacity change, taken constant and positive. Thus h = Cs·(t−t0), ΔH° = Hs+h, ΔS° = Ss+Cs·ln(t/t0), Φ = ΔS°−h/t and ln K = ΔS°/Rs−ΔH°/(Rs·t). The second-law enthalpy is −Rs·d ln K′/d(1/t); the third-law enthalpy is t·(Φ−Rs·ln K′). The variable u is 1/t or the vapour pressure, as stated. Constants aa and bb parametrise a temperature-dependent factor f replacing the constant fs. In transpiration, ns is the true amount of carrier gas, ys the trimer mole fraction, and the flow meter reads gs times the true flow.
-/

open Real

namespace CalibrationErrorsInTheSecondAnd

/-- With ns·ys/(1 − ys) moles of trimer carried off and the carrier amount read as gs·ns, the ratio of reported to true mole fraction, and so of reported to true pressure, is 1/(gs + (1 − gs)·ys). -/
theorem pressure_factor_from_flow_meter_error (ns gs ys : ℝ) (hns : 0 < ns) (hgs : 0 < gs) (hys : 0 < ys)
    (hne : ns * ys / (1 - ys) + gs * ns ≠ 0) (hne1 : 1 - ys ≠ 0)
    (hne2 : gs + (1 - gs) * ys ≠ 0) :
    ns * ys / (1 - ys) / (ns * ys / (1 - ys) + gs * ns) / ys = 1 / (gs + (1 - gs) * ys) := by
  field_simp
  ring

/-- For a constant heat-capacity change, the change in the Gibbs energy function, Φ = ΔS° − h/t, has the temperature derivative h/t². -/
theorem gibbs_energy_function_temperature_derivative (t t0 Ss Cs : ℝ) (ht : 0 < t) (ht0 : 0 < t0) (hSs : 0 < Ss) (hCs : 0 < Cs) :
    deriv (fun t ↦ Ss + Cs * log (t / t0) - Cs * (t - t0) / t) t = Cs * (t - t0) / t ^ 2 := by
  have hder : HasDerivAt (fun t ↦ Ss + Cs * log (t / t0) - Cs * (t - t0) / t) _ t :=
    (((((hasDerivAt_id' _).div_const t0).log (by positivity)).const_mul Cs).const_add Ss).fun_sub ((((hasDerivAt_id' _).sub_const t0).const_mul Cs).fun_div (hasDerivAt_id' _) (by positivity))
  rw [hder.deriv]
  field_simp
  ring

/-- With u = 1/t and a constant heat-capacity change, the second-law enthalpy −Rs·d ln K′/du equals the true ΔH° at that temperature, whatever the constant factor fs. -/
theorem second_law_enthalpy_unaffected_by_constant_factor (t0 Rs Hs Ss Cs fs u : ℝ) (ht0 : 0 < t0) (hRs : 0 < Rs) (hHs : 0 < Hs) (hSs : 0 < Ss)
    (hCs : 0 < Cs) (hfs : 0 < fs) (hu : 0 < u) :
    (-Rs) * deriv (fun u ↦ log fs + (Ss + Cs * log (1 / (u * t0))) / Rs - (Hs + Cs * (1 / u - t0)) * u / Rs) u = Hs + Cs * (1 / u - t0) := by
  have hder : HasDerivAt (fun u ↦ log fs + (Ss + Cs * log (1 / (u * t0))) / Rs - (Hs + Cs * (1 / u - t0)) * u / Rs) _ u :=
    (((((((hasDerivAt_const _ 1).fun_div ((hasDerivAt_id' _).mul_const t0) (by positivity)).log (by positivity)).const_mul Cs).const_add Ss).div_const Rs).const_add (log fs)).fun_sub (((((((hasDerivAt_const _ 1).fun_div (hasDerivAt_id' _) (by positivity)).sub_const t0).const_mul Cs).const_add Hs).fun_mul (hasDerivAt_id' _)).div_const Rs)
  rw [hder.deriv]
  field_simp
  ring

/-- For a constant heat-capacity change, the second-law entropy, written as the temperature derivative of Rs·t·ln K′, equals ΔS° + Rs·ln fs. -/
theorem second_law_entropy_shifted_by_constant_factor (t t0 Rs Hs Ss Cs fs : ℝ) (ht : 0 < t) (ht0 : 0 < t0) (hRs : 0 < Rs) (hHs : 0 < Hs)
    (hSs : 0 < Ss) (hCs : 0 < Cs) (hfs : 0 < fs) :
    deriv (fun t ↦ Rs * t * (log fs + (Ss + Cs * log (t / t0)) / Rs - (Hs + Cs * (t - t0)) / (Rs * t))) t = Ss + Cs * log (t / t0) + Rs * log fs := by
  have hder : HasDerivAt (fun t ↦ Rs * t * (log fs + (Ss + Cs * log (t / t0)) / Rs - (Hs + Cs * (t - t0)) / (Rs * t))) _ t :=
    ((hasDerivAt_id' _).const_mul Rs).fun_mul ((((((((hasDerivAt_id' _).div_const t0).log (by positivity)).const_mul Cs).const_add Ss).div_const Rs).const_add (log fs)).fun_sub (((((hasDerivAt_id' _).sub_const t0).const_mul Cs).const_add Hs).fun_div ((hasDerivAt_id' _).const_mul Rs) (by positivity)))
  rw [hder.deriv]
  field_simp
  ring

/-- At fixed pressure u, the ideal-gas molar volume v = Rs·t/u satisfies t·∂v/∂t = v. -/
theorem ideal_gas_temperature_times_volume_derivative_eq_volume (t Rs u : ℝ) (ht : 0 < t) (hRs : 0 < Rs) (hu : 0 < u) :
    t * deriv (fun t ↦ Rs * t / u) t = Rs * t / u := by
  have hder : HasDerivAt (fun t ↦ Rs * t / u) _ t :=
    ((hasDerivAt_id' _).const_mul Rs).div_const u
  rw [hder.deriv]
  ring

/-- On the reported pressure curve p′ = fs·ps·K, with molar volume v′ = Rs·t/p′ and a constant heat-capacity change, the Clapeyron expression t·v′·dp′/dt equals the true ΔH°. -/
theorem clapeyron_on_reported_curve_gives_true_enthalpy (t t0 Rs Hs Ss Cs fs ps : ℝ) (ht : 0 < t) (ht0 : 0 < t0) (hRs : 0 < Rs) (hHs : 0 < Hs)
    (hSs : 0 < Ss) (hCs : 0 < Cs) (hfs : 0 < fs) (hps : 0 < ps) :
    t * (Rs * t / (fs * ps * exp ((Ss + Cs * log (t / t0)) / Rs - (Hs + Cs * (t - t0)) / (Rs * t)))) * deriv (fun t ↦ fs * ps * exp ((Ss + Cs * log (t / t0)) / Rs - (Hs + Cs * (t - t0)) / (Rs * t))) t = Hs + Cs * (t - t0) := by
  have hder : HasDerivAt (fun t ↦ fs * ps * exp ((Ss + Cs * log (t / t0)) / Rs - (Hs + Cs * (t - t0)) / (Rs * t))) _ t :=
    (((((((hasDerivAt_id' _).div_const t0).log (by positivity)).const_mul Cs).const_add Ss).div_const Rs).fun_sub (((((hasDerivAt_id' _).sub_const t0).const_mul Cs).const_add Hs).fun_div ((hasDerivAt_id' _).const_mul Rs) (by positivity))).exp.const_mul (fs * ps)
  rw [hder.deriv]
  field_simp
  ring

/-- For ln f = aa·t² + bb/t, the tangent to the third-law enthalpy Hs − Rs·t·ln f, extended to zero temperature, has the value Hs + Rs·t²·d ln f/dt, the second-law enthalpy reduced to t0. -/
theorem third_law_tangent_intercept_eq_reduced_second_law_enthalpy (t Rs Hs aa bb : ℝ) (ht : 0 < t) (hRs : 0 < Rs) (hHs : 0 < Hs) :
    Hs - Rs * t * (aa * t ^ 2 + bb / t) - t * deriv (fun t ↦ Hs - Rs * t * (aa * t ^ 2 + bb / t)) t = Hs + Rs * t ^ 2 * deriv (fun t ↦ aa * t ^ 2 + bb / t) t := by
  have hder1 : HasDerivAt (fun t ↦ Hs - Rs * t * (aa * t ^ 2 + bb / t)) _ t :=
    (((hasDerivAt_id' _).const_mul Rs).fun_mul ((((hasDerivAt_id' _).fun_pow 2).const_mul aa).fun_add ((hasDerivAt_const _ bb).fun_div (hasDerivAt_id' _) (by positivity)))).const_sub Hs
  have hder2 : HasDerivAt (fun t ↦ aa * t ^ 2 + bb / t) _ t :=
    (((hasDerivAt_id' _).fun_pow 2).const_mul aa).fun_add ((hasDerivAt_const _ bb).fun_div (hasDerivAt_id' _) (by positivity))
  rw [hder1.deriv, hder2.deriv]
  ring

/-- For ln f = aa + bb/t, the error Rs·t²·d ln f/dt of the second-law enthalpy equals the constant −Rs·bb. -/
theorem second_law_error_for_log_factor_linear_in_inverse_temperature (t Rs aa bb : ℝ) (ht : 0 < t) (hRs : 0 < Rs) :
    Rs * t ^ 2 * deriv (fun t ↦ aa + bb / t) t = (-Rs) * bb := by
  have hder : HasDerivAt (fun t ↦ aa + bb / t) _ t :=
    ((hasDerivAt_const _ bb).fun_div (hasDerivAt_id' _) (by positivity)).const_add aa
  rw [hder.deriv]
  field_simp
  ring

/-- The pressure factor 1/(gs + (1 − gs)·ys) caused by the flow meter equals its dilute-limit value 1/gs divided by 1 + ε, where ε = (1 − gs)·ys/gs. -/
theorem flow_error_factor_as_corrected_dilute_limit (gs ys : ℝ) (hgs : 0 < gs) (hys : 0 < ys) (hne : gs + (1 - gs) * ys ≠ 0)
    (hne1 : 1 + (1 - gs) * ys / gs ≠ 0) :
    1 / (gs + (1 - gs) * ys) = 1 / gs / (1 + (1 - gs) * ys / gs) := by
  field_simp

end CalibrationErrorsInTheSecondAnd
